import Mathlib

/-!
# Leaky TE mode of a slab waveguide: power flow in the substrate and the matching phase

An oxide-clad slab core of thickness d leaks a TE mode through buried oxide into a lossless substrate. Here x is depth into the substrate and z is distance along the guide. The propagation constant is β = br + i·al/2, so al is the axial power loss coefficient; qr is the real part of the substrate's transverse wavenumber. The wave equation makes the substrate intensity proportional to I = exp(−al·z + al·br·x/qr), and the (x, z) components of the time-averaged Poynting vector proportional to (qr·I, br·I).

Field matching gives kap·d = arctan(gam/kap) + arctan(gam·(1 − y)/(kap·(1 + y))). Here kap is the core's transverse wavenumber, gam the field decay constant in the oxide, and y the ratio of the exp(gam·x) to the exp(−gam·x) field term at the core's lower face (zero for an isolated slab). The theorems take kap, gam and y real.
-/

open Real

namespace LeakyTeModeOfASlab

/-- For positive x, z, qr, br and al, the x-derivative of the downward power flux qr·I equals minus the z-derivative of the axial power flux br·I. The power flux in the substrate thus has zero divergence. -/
theorem substrate_power_flux_divergence_free (x z qr br al : ℝ) (hx : 0 < x) (hz : 0 < z) (hqr : 0 < qr) (hbr : 0 < br) (hal : 0 < al) :
    deriv (fun x ↦ qr * exp ((-al) * z + al * br * x / qr)) x = -deriv (fun z ↦ br * exp ((-al) * z + al * br * x / qr)) z := by
  have hder1 : HasDerivAt (fun x ↦ qr * exp ((-al) * z + al * br * x / qr)) _ x :=
    ((((hasDerivAt_id' _).const_mul (al * br)).div_const qr).const_add ((-al) * z)).exp.const_mul qr
  have hder2 : HasDerivAt (fun z ↦ br * exp ((-al) * z + al * br * x / qr)) _ z :=
    (((hasDerivAt_id' _).const_mul (-al)).add_const (al * br * x / qr)).exp.const_mul br
  rw [hder1.deriv, hder2.deriv]
  field_simp

/-- At fixed positive kap and gam, the lower-face phase term arctan(gam·(1 − y)/(kap·(1 + y))) of the matching condition has derivative −2·kap·gam/(kap² + gam²) with respect to y at y = 0. -/
theorem lower_face_phase_derivative_at_isolated_slab (kap gam : ℝ) (hkap : 0 < kap) (hgam : 0 < gam) (hne : kap * (1 + 0) ≠ 0) :
    deriv (fun y ↦ arctan (gam * (1 - y) / (kap * (1 + y)))) 0 = (-2) * kap * gam / (kap ^ 2 + gam ^ 2) := by
  have hder : HasDerivAt (fun y ↦ arctan (gam * (1 - y) / (kap * (1 + y)))) _ 0 :=
    ((((hasDerivAt_id' _).const_sub 1).const_mul gam).fun_div (((hasDerivAt_id' _).const_add 1).const_mul kap) (by positivity)).arctan
  rw [hder.deriv]
  field_simp
  ring

end LeakyTeModeOfASlab
